import Mathlib

/-!
# Algebraic steps in the mass-velocity and Darwin integrals over s Gaussians

The mass-velocity and Darwin corrections for one electron among fixed point nuclei need matrix elements of p⁴ and of a delta function at a nucleus (Hartree atomic units). Two normalised s Gaussians have exponents a, b > 0 and centres A, B a distance R apart; Ax, Bx are the centres' coordinates along one axis. With μ = ab/(a+b) and overlap S, their p⁴ element is Sμ²(60 − 80x + 16x²), where x = μR²; in the Gaussian product theorem, x is instead the electron's coordinate. Their delta-function element at nucleus C is proportional to exp(−μR² − (a+b)|P−C|²), with P = (aA+bB)/(a+b). A single Gaussian has ⟨p⁴⟩ = 15a²; centred on a nucleus of charge Z, it minimises the nonrelativistic energy at a = 8Z²/(9π). These integrals and this optimum are taken as given; the theorems prove algebraic steps.
-/

open Real

namespace AlgebraicStepsInTheMassVelocity

/-- Along one axis, the sum a(x − Ax)² + b(x − Bx)² from the product of two Gaussians equals a + b times the squared distance of x from the weighted centre (a·Ax + b·Bx)/(a+b), plus the constant μ(Ax − Bx)². -/
theorem gaussian_product_complete_square_along_axis (a b x Ax Bx : ℝ) (ha : 0 < a) (hb : 0 < b) :
    a * (x - Ax) ^ 2 + b * (x - Bx) ^ 2 = (a + b) * (x - (a * Ax + b * Bx) / (a + b)) ^ 2 + a * b / (a + b) * (Ax - Bx) ^ 2 := by
  field_simp
  ring

/-- The quadratic 60 − 80x + 16x² in the p⁴ matrix element, with x = μR², factorises with leading coefficient 16 and roots (5 − √10)/2 and (5 + √10)/2. -/
theorem mass_velocity_quadratic_factorisation (x : ℝ) :
    16 * (x - (5 - √10) / 2) * (x - (5 + √10) / 2) = 60 - 80 * x + 16 * x ^ 2 := by
  grind

/-- The coefficients ab/(a+b) and b²/(a+b), which multiply −R² in the exponent of the Darwin integral when the nucleus lies at the centre A, add up to b. -/
theorem darwin_exponent_for_nucleus_at_first_centre (a b : ℝ) (ha : 0 < a) (hb : 0 < b) :
    a * b / (a + b) + b ^ 2 / (a + b) = b := by
  field_simp

/-- The expression 15a² for ⟨p⁴⟩ of a single Gaussian equals 320Z⁴/(27π²) at the optimal exponent a = 8Z²/(9π). -/
theorem fourth_momentum_moment_at_optimal_exponent (Z : ℝ) (hZ : 0 < Z) :
    15 * (8 * Z ^ 2 / (9 * π)) ^ 2 = 320 * Z ^ 4 / (27 * π ^ 2) := by
  ring

end AlgebraicStepsInTheMassVelocity
